import Mathlib

/-!
# Tunnelling through a mean barrier: slopes of the full and thick-barrier current terms

Electrons tunnel between two identical metal electrodes at zero temperature, through a gap of width s. They are independent, keep their energy and parallel momentum, and have one isotropic mass m. The barrier is replaced by its mean, so the WKB transmission is exp(−a√u), where u is the mean barrier energy minus the electron's energy of motion across the gap, and a = 2s√(2m)/ħ. The band is taken as deep enough to extend the energy integrals to infinity.

The symbol b is the mean barrier height above the Fermi level of one electrode. The net current density is proportional to the difference of a term K(b) between the two electrodes, with K(b) = (4/a⁴)(a²b + 3a√b + 3) exp(−a√b). For a thick barrier, a√b ≫ 3, only the part with a²b is kept, which gives (4b/a²) exp(−a√b).
-/

open Real

namespace TunnellingThroughAMeanBarrierSlopes

/-- The negative derivative of the full term K(b) with respect to the barrier height b is (2/a²)(a√b + 1) exp(−a√b). -/
theorem neg_deriv_full_current_term (a b : ℝ) (ha : 0 < a) (hb : 0 < b) :
    -deriv (fun b ↦ 4 / a ^ 4 * (a ^ 2 * b + 3 * a * √b + 3) * exp ((-a) * √b)) b = 2 / a ^ 2 * (a * √b + 1) * exp ((-a) * √b) := by
  have hder : HasDerivAt (fun b ↦ 4 / a ^ 4 * (a ^ 2 * b + 3 * a * √b + 3) * exp ((-a) * √b)) _ b :=
    (((((hasDerivAt_id' _).const_mul (a ^ 2)).fun_add (((hasDerivAt_id' _).sqrt (by positivity)).const_mul (3 * a))).add_const 3).const_mul (4 / a ^ 4)).fun_mul (((hasDerivAt_id' _).sqrt (by positivity)).const_mul (-a)).exp
  rw [hder.deriv]
  grind

/-- The negative derivative of the thick-barrier term (4b/a²) exp(−a√b) with respect to the barrier height b is (2/a²)(a√b − 2) exp(−a√b). -/
theorem neg_deriv_thick_barrier_current_term (a b : ℝ) (ha : 0 < a) (hb : 0 < b) :
    -deriv (fun b ↦ 4 * b / a ^ 2 * exp ((-a) * √b)) b = 2 / a ^ 2 * (a * √b - 2) * exp ((-a) * √b) := by
  have hder : HasDerivAt (fun b ↦ 4 * b / a ^ 2 * exp ((-a) * √b)) _ b :=
    (((hasDerivAt_id' _).const_mul 4).div_const (a ^ 2)).fun_mul (((hasDerivAt_id' _).sqrt (by positivity)).const_mul (-a)).exp
  rw [hder.deriv]
  grind

end TunnellingThroughAMeanBarrierSlopes
